import Mathlib

/-!
# Point defects in a cubic slab under pressure and biaxial stress

A linearly elastic cubic slab (elastic constants c11, c12; broad faces normal to z) at fixed temperature holds dilute vacancies or self-interstitials, which respectively add or remove one site at a surface. Ks and Ms are the bulk and biaxial moduli, Ns the site count, Om the unstressed volume per site, Vr the relaxation volume, ms a defect's number of states per site. nd or nq counts defects, each with coupling energy −Ks·Vr times the dilatation. Na counts atoms (Na + 1 does for interstitials). ed is the dilatation, ex and ez are strains along x and z, ep is the equal in-plane strain, and uu = ez + 2·c12·ep/c11. GminP is the strain- and load-dependent Gibbs energy at pressure ps and dilatation estar. GminW is the corresponding potential under edge weights at in-plane strain epstar; tau is Ns·Om times the in-plane stress.
-/

open Real

namespace PointDefectsInACubicSlab

/-- For three equal strains ed/3, the elastic energy density of the cubic crystal is Ks·ed²/2, with Ks = (c11 + 2·c12)/3. -/
theorem elastic_energy_of_equal_strains (c11 c12 ed Ks : ℝ) (hc11 : 0 < c11) (hc12 : 0 < c12) (eKs : Ks = (c11 + 2 * c12) / 3) :
    c11 * ((ed / 3) ^ 2 + (ed / 3) ^ 2 + (ed / 3) ^ 2) / 2 + c12 * (ed / 3 * (ed / 3) + ed / 3 * (ed / 3) + ed / 3 * (ed / 3)) = Ks * ed ^ 2 / 2 := by
  subst eKs
  ring

/-- For nq vacancies on Na + nq sites, the derivative with respect to nq of the configurational entropy (Stirling form, in units of Boltzmann's constant) is ln(ms/C) + C, where C = nq/(Na + nq) is the site fraction. -/
theorem vacancy_entropy_derivative (Na ms nq : ℝ) (hNa : 0 < Na) (hms : 0 < ms) (hnq : 0 < nq) :
    deriv (fun nq ↦ nq * (log (ms * (Na + nq) / nq) + 1)) nq = log (ms * (Na + nq) / nq) + nq / (Na + nq) := by
  have hder : HasDerivAt (fun nq ↦ nq * (log (ms * (Na + nq) / nq) + 1)) _ nq :=
    (hasDerivAt_id' _).fun_mul ((((((hasDerivAt_id' _).const_add Na).const_mul ms).fun_div (hasDerivAt_id' _) (by positivity)).log (by positivity)).add_const 1)
  rw [hder.deriv]
  field_simp
  ring

/-- For nq interstitials in a crystal of Na + 1 atoms, hence Na + 1 − nq sites, the derivative with respect to nq of the configurational entropy (Stirling form, in units of Boltzmann's constant) is ln(ms/C) − C, where C = nq/(Na + 1 − nq). -/
theorem interstitial_entropy_derivative (Na ms nq : ℝ) (hNa : 0 < Na) (hms : 0 < ms) (hnq : 0 < nq) (hne : Na + 1 - nq ≠ 0) :
    deriv (fun nq ↦ nq * (log (ms * (Na + 1 - nq) / nq) + 1)) nq = log (ms * (Na + 1 - nq) / nq) - nq / (Na + 1 - nq) := by
  have hder : HasDerivAt (fun nq ↦ nq * (log (ms * (Na + 1 - nq) / nq) + 1)) _ nq :=
    (hasDerivAt_id' _).fun_mul ((((((hasDerivAt_id' _).const_sub (Na + 1)).const_mul ms).fun_div (hasDerivAt_id' _) (by positivity)).log (by positivity)).add_const 1)
  rw [hder.deriv]
  field_simp
  ring

/-- At the dilatation estar = −ps/Ks + nd·Vr/(Ns·Om), shared equally by the three axes, the elastic energy, the defect coupling and pressure times volume sum to Ns·Om·(ps − ps²/(2·Ks)) + nd·ps·Vr − nd²·Ks·Vr²/(2·Ns·Om). -/
theorem elastic_gibbs_energy_under_pressure (Om Ns nd c11 c12 ps Vr Ks estar GminP : ℝ) (hOm : 0 < Om) (hNs : 0 < Ns) (hnd : 0 < nd)
    (hc11 : 0 < c11) (hc12 : 0 < c12) (hps : 0 < ps) (eKs : Ks = (c11 + 2 * c12) / 3)
    (eestar : estar = (-ps) / Ks + nd * Vr / (Ns * Om))
    (eGminP : GminP = Ns * Om * (c11 * ((estar / 3) ^ 2 + (estar / 3) ^ 2 + (estar / 3) ^ 2) / 2 + c12 * (estar / 3 * (estar / 3) + estar / 3 * (estar / 3) + estar / 3 * (estar / 3))) - nd * ((c11 + 2 * c12) / 3) * Vr * (estar / 3 + estar / 3 + estar / 3) + ps * Ns * Om * (1 + estar / 3 + estar / 3 + estar / 3)) :
    GminP = Ns * Om * (ps - ps ^ 2 / (2 * Ks)) + nd * ps * Vr - nd ^ 2 * Ks * Vr ^ 2 / (2 * Ns * Om) := by
  subst eGminP eestar eKs
  field_simp
  ring

/-- With both in-plane strains equal to ep and normal strain uu − 2·c12·ep/c11, the elastic energy density is Ms·ep² + c11·uu²/2, where Ms = c11 + c12 − 2·c12²/c11. -/
theorem biaxial_elastic_energy_completed_square (c11 c12 ep uu Ms : ℝ) (hc11 : 0 < c11) (hc12 : 0 < c12)
    (eMs : Ms = c11 + c12 - 2 * c12 ^ 2 / c11) :
    c11 * (ep ^ 2 + ep ^ 2 + (uu - 2 * c12 * ep / c11) ^ 2) / 2 + c12 * (ep * ep + ep * (uu - 2 * c12 * ep / c11) + (uu - 2 * c12 * ep / c11) * ep) = Ms * ep ^ 2 + c11 * uu ^ 2 / 2 := by
  subst eMs
  field_simp
  ring

/-- The biaxial modulus Ms = c11 + c12 − 2·c12²/c11 equals 3·Ks·(1 − c12/c11). -/
theorem biaxial_modulus_from_bulk_modulus (c11 c12 Ks Ms : ℝ) (hc11 : 0 < c11) (hc12 : 0 < c12) (eKs : Ks = (c11 + 2 * c12) / 3)
    (eMs : Ms = c11 + c12 - 2 * c12 ^ 2 / c11) :
    Ms = 3 * Ks * (1 - c12 / c11) := by
  subst eMs eKs
  field_simp
  ring

/-- In the perfect slab with both in-plane strains equal to ep, the normal stress, the derivative of the elastic energy density with respect to ez, equals c11·uu at ez = uu − 2·c12·ep/c11. -/
theorem normal_stress_under_biaxial_strain (c11 c12 ep uu : ℝ) (hc11 : 0 < c11) (hc12 : 0 < c12) :
    deriv (fun ez ↦ c11 * (ep ^ 2 + ep ^ 2 + ez ^ 2) / 2 + c12 * (ep * ep + ep * ez + ez * ep)) (uu - 2 * c12 * ep / c11) = c11 * uu := by
  have hder : HasDerivAt (fun ez ↦ c11 * (ep ^ 2 + ep ^ 2 + ez ^ 2) / 2 + c12 * (ep * ep + ep * ez + ez * ep)) _ (uu - 2 * c12 * ep / c11) :=
    (((((hasDerivAt_id' _).fun_pow 2).const_add (ep ^ 2 + ep ^ 2)).const_mul c11).div_const 2).fun_add (((((hasDerivAt_id' _).const_mul ep).const_add (ep * ep)).fun_add ((hasDerivAt_id' _).mul_const ep)).const_mul c12)
  rw [hder.deriv]
  grind

/-- In the perfect slab with the y strain held at ep and the normal strain held at its traction-free value −2·c12·ep/c11, the in-plane stress, the derivative of the elastic energy density with respect to ex, equals Ms·ep at ex = ep. -/
theorem in_plane_stress_with_traction_free_face (c11 c12 ep Ms : ℝ) (hc11 : 0 < c11) (hc12 : 0 < c12)
    (eMs : Ms = c11 + c12 - 2 * c12 ^ 2 / c11) :
    deriv (fun ex ↦ c11 * (ex ^ 2 + ep ^ 2 + ((-2) * c12 * ep / c11) ^ 2) / 2 + c12 * (ex * ep + ep * ((-2) * c12 * ep / c11) + (-2) * c12 * ep / c11 * ex)) ep = Ms * ep := by
  subst eMs
  have hder : HasDerivAt (fun ex ↦ c11 * (ex ^ 2 + ep ^ 2 + ((-2) * c12 * ep / c11) ^ 2) / 2 + c12 * (ex * ep + ep * ((-2) * c12 * ep / c11) + (-2) * c12 * ep / c11 * ex)) _ ep :=
    ((((((hasDerivAt_id' _).fun_pow 2).add_const (ep ^ 2)).add_const (((-2) * c12 * ep / c11) ^ 2)).const_mul c11).div_const 2).fun_add (((((hasDerivAt_id' _).mul_const ep).add_const (ep * ((-2) * c12 * ep / c11))).fun_add ((hasDerivAt_id' _).const_mul ((-2) * c12 * ep / c11))).const_mul c12)
  rw [hder.deriv]
  ring

/-- At the in-plane strain epstar = (tau + nd·Vr·Ms/3)/(Ns·Om·Ms), the elastic energy Ns·Om·Ms·epstar², the defect coupling −(2/3)·nd·Vr·Ms·epstar and the potential of the weights −2·tau·epstar sum to −(tau + nd·Vr·Ms/3)²/(Ns·Om·Ms). -/
theorem elastic_potential_under_edge_weights (Om Ns nd c11 c12 tau Vr Ms epstar GminW : ℝ) (hOm : 0 < Om) (hNs : 0 < Ns)
    (hnd : 0 < nd) (hc11 : 0 < c11) (hc12 : 0 < c12) (htau : 0 < tau)
    (hne : Ns * Om * Ms ≠ 0) (eMs : Ms = c11 + c12 - 2 * c12 ^ 2 / c11)
    (eepstar : epstar = (tau + nd * Vr * Ms / 3) / (Ns * Om * Ms))
    (eGminW : GminW = Ns * Om * (c11 + c12 - 2 * c12 ^ 2 / c11) * epstar ^ 2 - 2 * nd * Vr * (c11 + c12 - 2 * c12 ^ 2 / c11) * epstar / 3 - 2 * tau * epstar) :
    GminW = (-(tau + nd * Vr * Ms / 3) ^ 2) / (Ns * Om * Ms) := by
  subst eGminW eepstar eMs
  field_simp
  ring

end PointDefectsInACubicSlab
